import Mathlib

/-!
# Piezoresistive strain gauges in a cubic silicon crystal

Silicon (point group m3̄m) has a resistivity linear in stress, with piezoresistive coefficients q11, q12 and q44 (q44 = 2Π₂₃₂₃) and Pq = q11 − q12 − q44. The unit vectors (a1, a2, a3) and (b1, b2, b3), referred to the cube axes, point along the current and a uniaxial stress; gen is the fractional resistivity change along the current per unit stress. On a (110) wafer, u = sin²θ, with θ the angle from [001] to the current.

A beam along [001] with stress-free sides is stretched by the strain x; its transverse strain is −n0·x. For single resistors, gL (along the beam) and gT (across it, along [11̄0]) are the fractional resistivity changes per unit strain. For the bridge, gL and gT are instead the full gauge factors, the fractional resistance changes per unit strain.
-/

open Real

namespace PiezoresistiveStrainGaugesInACubic

/-- The fractional resistivity change per unit stress, written out in cube-axis components, equals a q12 term with the squared lengths of the two direction vectors, a q44 term with their squared scalar product, and a Pq term that refers to the cube axes. -/
theorem resistivity_change_for_any_current_and_stress_direction (q11 q12 q44 a1 a2 a3 b1 b2 b3 Pq gen : ℝ) (ePq : Pq = q11 - q12 - q44)
    (egen : gen = a1 ^ 2 * (q11 * b1 ^ 2 + q12 * (b2 ^ 2 + b3 ^ 2)) + a2 ^ 2 * (q11 * b2 ^ 2 + q12 * (b3 ^ 2 + b1 ^ 2)) + a3 ^ 2 * (q11 * b3 ^ 2 + q12 * (b1 ^ 2 + b2 ^ 2)) + 2 * q44 * (a2 * a3 * b2 * b3 + a3 * a1 * b3 * b1 + a1 * a2 * b1 * b2)) :
    gen = q12 * (a1 ^ 2 + a2 ^ 2 + a3 ^ 2) * (b1 ^ 2 + b2 ^ 2 + b3 ^ 2) + q44 * (a1 * b1 + a2 * b2 + a3 * b3) ^ 2 + Pq * (a1 ^ 2 * b1 ^ 2 + a2 ^ 2 * b2 ^ 2 + a3 ^ 2 * b3 ^ 2) := by
  subst egen ePq
  ring

/-- On the (110) wafer, the factor multiplying −Pq in the longitudinal minus the in-plane transverse coefficient equals 49/48 − 3(u − 7/12)². -/
theorem longitudinal_transverse_difference_complete_square (u : ℝ) (hu : 0 < u) :
    2 * (u - 3 * u ^ 2 / 4) + 3 * u * (1 - u) / 2 = 49 / 48 - 3 * (u - 7 / 12) ^ 2 := by
  ring

/-- For a resistor along the beam, the derivative of the resistance relative to its unstrained value with respect to strain, at zero strain, is gL + 1 + 2·n0. -/
theorem gauge_factor_along_beam (n0 gL : ℝ) (hn0 : 0 < n0) (hne : (1 - n0 * 0) ^ 2 ≠ 0) :
    deriv (fun x ↦ (1 + gL * x) * (1 + x) / (1 - n0 * x) ^ 2) 0 = gL + 1 + 2 * n0 := by
  have hder : HasDerivAt (fun x ↦ (1 + gL * x) * (1 + x) / (1 - n0 * x) ^ 2) _ 0 :=
    ((((hasDerivAt_id' _).const_mul gL).const_add 1).fun_mul ((hasDerivAt_id' _).const_add 1)).fun_div ((((hasDerivAt_id' _).const_mul n0).const_sub 1).fun_pow 2) (by positivity)
  rw [hder.deriv]
  ring

/-- For a resistor across the beam, the derivative of the resistance relative to its unstrained value with respect to strain, at zero strain, is gT − 1. -/
theorem gauge_factor_across_beam (n0 gT : ℝ) (hn0 : 0 < n0) (hne : (1 + 0) * (1 - n0 * 0) ≠ 0) :
    deriv (fun x ↦ (1 + gT * x) * (1 - n0 * x) / ((1 + x) * (1 - n0 * x))) 0 = gT - 1 := by
  have hder : HasDerivAt (fun x ↦ (1 + gT * x) * (1 - n0 * x) / ((1 + x) * (1 - n0 * x))) _ 0 :=
    ((((hasDerivAt_id' _).const_mul gT).const_add 1).fun_mul (((hasDerivAt_id' _).const_mul n0).const_sub 1)).fun_div (((hasDerivAt_id' _).const_add 1).fun_mul (((hasDerivAt_id' _).const_mul n0).const_sub 1)) (by positivity)
  rw [hder.deriv]
  ring

/-- For a full bridge with two resistors along the beam and two across it, each linear in strain, the derivative of the output-to-supply voltage ratio with respect to strain, at zero strain, is half the difference of the gauge factors, (gL − gT)/2. -/
theorem full_bridge_strain_sensitivity (gL gT : ℝ) (hne : 1 + gL * 0 + (1 + gT * 0) ≠ 0) :
    deriv (fun x ↦ (1 + gL * x - (1 + gT * x)) / (1 + gL * x + (1 + gT * x))) 0 = (gL - gT) / 2 := by
  have hder : HasDerivAt (fun x ↦ (1 + gL * x - (1 + gT * x)) / (1 + gL * x + (1 + gT * x))) _ 0 :=
    ((((hasDerivAt_id' _).const_mul gL).const_add 1).fun_sub (((hasDerivAt_id' _).const_mul gT).const_add 1)).fun_div ((((hasDerivAt_id' _).const_mul gL).const_add 1).fun_add (((hasDerivAt_id' _).const_mul gT).const_add 1)) (by positivity)
  rw [hder.deriv]
  ring

end PiezoresistiveStrainGaugesInACubic
